import Mathlib

/-!
# Pseudo-Jahn–Teller model of a 6s² lone pair: off-centre displacement and effective spin–orbit gap

A Pb ion is displaced by Q in a rigid cubic cage. Its 6s² and 6s¹6p¹ states, with common stiffness K₀ and full gap D, are mixed by the matrix element FQ, giving the ground-state energy E = ½K₀Q² − √(D²/4 + F²Q²). The coupling ratio is lam = 2F²/(K₀D), so K₀ appears as 2F²/(D·lam). For lam > 1, E has minima at Q₀² = F²/K₀² − D²/(4F²), and its quartic expansion at Q₄² = K₀(lam−1)D³/(4F⁴).

In an orbital model with spin–orbit term xi·L·S, dl is the gap between 6s and the degeneracy-weighted mean 6p level. The j = 1/2 and j = 3/2 levels lie dl−xi and dl+xi/2 above 6s and carry weights 1/3 and 2/3 of the p orbital along the displacement. For xi < dl, second-order perturbation theory gives the inverse effective gap as the weighted sum of their inverse gaps.
-/

open Real

namespace PseudoJahnTellerModelOfA

/-- With K₀ = 2F²/(D·lam), the expression F²/K₀² − D²/(4F²) for the squared displacement Q₀² equals D²(lam² − 1)/(4F²). -/
theorem squared_displacement_in_terms_of_coupling_ratio (D F lam : ℝ) (hD : 0 < D) (hF : 0 < F) (hlam : 0 < lam) :
    F ^ 2 / (2 * F ^ 2 / (D * lam)) ^ 2 - D ^ 2 / (4 * F ^ 2) = D ^ 2 * (lam ^ 2 - 1) / (4 * F ^ 2) := by
  field_simp
  ring

/-- With K₀ = 2F²/(D·lam), the quartic estimate Q₄² = K₀(lam − 1)D³/(4F⁴) equals 2/(lam(lam + 1)) times the full two-state expression Q₀² = D²(lam² − 1)/(4F²). -/
theorem quartic_squared_displacement_eq_factor_mul_full (D F lam : ℝ) (hD : 0 < D) (hF : 0 < F) (hlam : 0 < lam) :
    2 * F ^ 2 / (D * lam) * (lam - 1) * D ^ 3 / (4 * F ^ 4) = 2 / (lam * (lam + 1)) * D ^ 2 * (lam ^ 2 - 1) / (4 * F ^ 2) := by
  field_simp
  ring

/-- The inverse gaps from 6s to the j = 1/2 and j = 3/2 levels, weighted by 1/3 and 2/3, add up to (dl − xi/2)/((dl − xi)(dl + xi/2)). -/
theorem inverse_effective_gap_as_single_fraction (dl xi : ℝ) (hdl : 0 < dl) (hxi : 0 < xi) (hne : 3 * (dl - xi) ≠ 0)
    (hne1 : (dl - xi) * (dl + xi / 2) ≠ 0) :
    1 / (3 * (dl - xi)) + 2 / (3 * (dl + xi / 2)) = (dl - xi / 2) / ((dl - xi) * (dl + xi / 2)) := by
  grind

/-- The effective gap, the reciprocal of the weighted sum of the two inverse gaps, equals dl − xi²/(2·dl − xi), provided the denominators are nonzero. -/
theorem effective_gap_eq_mean_gap_sub_spin_orbit_term (dl xi : ℝ) (hdl : 0 < dl) (hxi : 0 < xi)
    (hne : 1 / (3 * (dl - xi)) + 2 / (3 * (dl + xi / 2)) ≠ 0) (hne1 : 3 * (dl - xi) ≠ 0)
    (hne2 : 2 * dl - xi ≠ 0) :
    1 / (1 / (3 * (dl - xi)) + 2 / (3 * (dl + xi / 2))) = dl - xi ^ 2 / (2 * dl - xi) := by
  grind

end PseudoJahnTellerModelOfA
